import Mathlib

/-!
# Ramped breakdown of a gate oxide: identities for the E and 1/E models

A gate oxide breaks down under a field ramped from zero at constant rate r. Damage accumulates linearly, at the inverse of the constant-field lifetime. At field Eb this lifetime is ta·exp(−g·Eb) in the E model and ta·exp(Gs/Eb) in the 1/E model; ta is the respective prefactor, and g and Gs are constants. The local field acceleration is a = −d ln(lifetime)/dEb.

Taken as given: the E-model breakdown field is ln(1+z)/g, with z = g·r·ta. The breakdown field's first and second derivatives with respect to ln r, slope S and curvature C, obey C = S(1−aS), with a evaluated at breakdown.

The 1/E damage integrand contains the factor 1/(1+y)², where y = (breakdown field)/(instantaneous field) − 1. The factor qs separates successive ramp rates. At field Es both laws are matched in lifetime and acceleration, so Gs = g·Es². All variables are positive.
-/

open Real

namespace RampedBreakdownOfAGateOxide

/-- In the 1/E model the local field acceleration, minus the derivative of ln(ta·exp(Gs/Eb)) with respect to the field Eb, equals Gs/Eb². -/
theorem inverse_e_model_field_acceleration (Gs ta Eb : ℝ) (hGs : 0 < Gs) (hta : 0 < ta) (hEb : 0 < Eb) :
    -deriv (fun Eb ↦ log (ta * exp (Gs / Eb))) Eb = Gs / Eb ^ 2 := by
  have hder : HasDerivAt (fun Eb ↦ log (ta * exp (Gs / Eb))) _ Eb :=
    (((hasDerivAt_const _ Gs).fun_div (hasDerivAt_id' _) (by positivity)).exp.const_mul ta).log (by positivity)
  rw [hder.deriv]
  field_simp
  ring

/-- The slope of the E-model breakdown field ln(1 + g·r·ta)/g against ln r, written as r times its derivative with respect to r, equals g·r·ta/(g(1 + g·r·ta)). -/
theorem e_model_slope_against_log_ramp_rate (g ta r : ℝ) (hg : 0 < g) (hta : 0 < ta) (hr : 0 < r) :
    r * deriv (fun r ↦ log (1 + g * r * ta) / g) r = g * r * ta / (g * (1 + g * r * ta)) := by
  have hder : HasDerivAt (fun r ↦ log (1 + g * r * ta) / g) _ r :=
    (((((hasDerivAt_id' _).const_mul g).mul_const ta).const_add 1).log (by positivity)).div_const g
  rw [hder.deriv]
  field_simp

/-- With the E-model slope S = z/(g(1+z)), the curvature expression S(1 − gS) equals z/(g(1+z)²). -/
theorem e_model_curvature_expression (g z : ℝ) (hg : 0 < g) (hz : 0 < z) :
    z / (g * (1 + z)) * (1 - g * z / (g * (1 + z))) = z / (g * (1 + z) ^ 2) := by
  field_simp
  ring

/-- The factor 1/(1+y)² of the 1/E damage integrand exceeds 1 − 2y by exactly y²(3+2y)/(1+y)². -/
theorem integrand_factor_minus_linear_approximation (y : ℝ) (hy : 0 < y) :
    1 / (1 + y) ^ 2 - (1 - 2 * y) = y ^ 2 * (3 + 2 * y) / (1 + y) ^ 2 := by
  field_simp
  ring

/-- The quadratic 1 − 2y + 3y² exceeds the factor 1/(1+y)² of the 1/E damage integrand by exactly y³(4+3y)/(1+y)². -/
theorem quadratic_approximation_minus_integrand_factor (y : ℝ) (hy : 0 < y) :
    1 - 2 * y + 3 * y ^ 2 - 1 / (1 + y) ^ 2 = y ^ 3 * (4 + 3 * y) / (1 + y) ^ 2 := by
  field_simp
  ring

/-- The arguments 1 + qs·z and 1 + z/qs of the logarithms in the E-model breakdown fields at rates qs·r and r/qs have the product (1+z)² + z(qs + 1/qs − 2). -/
theorem e_model_product_of_log_arguments_at_outer_rates (z qs : ℝ) (hz : 0 < z) (hqs : 0 < qs) :
    (1 + qs * z) * (1 + z / qs) = (1 + z) ^ 2 + z * (qs + 1 / qs - 2) := by
  field_simp
  ring

/-- For laws matched at Es, the expression g·Es²/Eb − g·Es²/Es + g(Eb − Es) for the logarithm of the ratio of the 1/E-model lifetime to the E-model lifetime at field Eb equals g(Es − Eb)²/Eb. -/
theorem matched_log_lifetime_ratio_as_square (g Eb Es : ℝ) (hg : 0 < g) (hEb : 0 < Eb) (hEs : 0 < Es) :
    g * Es ^ 2 / Eb - g * Es ^ 2 / Es + g * (Eb - Es) = g * (Es - Eb) ^ 2 / Eb := by
  field_simp
  ring

end RampedBreakdownOfAGateOxide
